import Mathlib

/-!
# Step coverage of chemical vapour deposition in a contact hole

A film grows by chemical vapour deposition in a long cylindrical hole of diameter d and depth H. Molecules collide only with the walls. At each impact they react with a small, uniform probability s or leave again by the cosine law. The gas is in a steady state, and the net molecular current into the bottom is taken as zero.

The coordinate z runs from the mouth (z = 0) to the bottom (z = H). In this model cosh(√(3s)·(H − z)/d) is the impact flux on the sidewall at z, divided by its value at the bottom. The step coverage is the growth rate at the bottom divided by that on the sidewall at the mouth. It equals 1/cosh(H·√(3s)/d), so its natural logarithm is −log(cosh(H·√(3s)/d)).
-/

open Real

namespace StepCoverageOfChemicalVapourDeposition

/-- The impact-flux profile cosh(√(3s)·(H − z)/d) has zero derivative with respect to z at the bottom of the hole, z = H. -/
theorem impact_flux_slope_zero_at_bottom (d s H : ℝ) (hd : 0 < d) (hs : 0 < s) (hH : 0 < H) :
    deriv (fun z ↦ cosh (√(3 * s) * (H - z) / d)) H = 0 := by
  have hder : HasDerivAt (fun z ↦ cosh (√(3 * s) * (H - z) / d)) _ H :=
    ((((hasDerivAt_id' _).const_sub H).const_mul (√(3 * s))).div_const d).cosh
  rw [hder.deriv]
  norm_num

/-- At fixed diameter and reaction probability, the derivative of the logarithm of the step coverage with respect to the depth H, multiplied by H, equals −φ·tanh φ with φ = H·√(3s)/d. -/
theorem step_coverage_log_sensitivity_to_depth (d s H : ℝ) (hd : 0 < d) (hs : 0 < s) (hH : 0 < H) :
    H * deriv (fun H ↦ -log (cosh (H * √(3 * s) / d))) H = (-(H * √(3 * s) / d)) * tanh (H * √(3 * s) / d) := by
  have hder : HasDerivAt (fun H ↦ -log (cosh (H * √(3 * s) / d))) _ H :=
    ((((hasDerivAt_id' _).mul_const (√(3 * s))).div_const d).cosh.log (by positivity)).fun_neg
  rw [hder.deriv]
  rw [Real.tanh_eq_sinh_div_cosh]
  field_simp

end StepCoverageOfChemicalVapourDeposition
